import Mathlib

/-!
# Free energy and band bending in a semiconductor space charge

A nondegenerate semiconductor with uniform, fully ionised doping is in thermal equilibrium below the gate of an ideal MOS capacitor. Deep inside, it is neutral and field-free, with electron density n₀ and hole density p₀; nᵢ is the intrinsic density. At a point with potential ψ relative to this bulk, y = qψ/kT, where q is the elementary charge, and the carrier densities are n = n₀ exp(y) and p = p₀ exp(−y). The bulk ratio p₀/nᵢ = nᵢ/n₀ is lam. S is the energy density of the electric field divided by kT nᵢ, written as a function of y. carr is [n ln(n/n₀) − n + n₀ + p ln(p/p₀) − p + p₀]/nᵢ: the carriers' ideal-gas free energy density relative to the bulk, taken at the bulk chemical potentials and without electrostatic energy, divided by kT nᵢ.
-/

open Real

namespace FreeEnergyAndBandBendingIn

/-- At the electron density n = n₀ exp(y), the expression n ln(n/n₀) − n − ny equals −n. The theorem states this with all densities divided by n₀. -/
theorem electron_term_at_boltzmann_density (y : ℝ) :
    exp y * log (exp y) - exp y - exp y * y = -exp y := by
  norm_num

/-- The derivative of the scaled field energy density S with respect to y is zero at y = 0, the bulk potential. -/
theorem deriv_field_energy_eq_zero_at_bulk_potential (lam : ℝ) (hlam : 0 < lam) :
    deriv (fun y ↦ lam * (exp (-y) - 1) + (exp y - 1) / lam + (lam - 1 / lam) * y) 0 = 0 := by
  have hder : HasDerivAt (fun y ↦ lam * (exp (-y) - 1) + (exp y - 1) / lam + (lam - 1 / lam) * y) _ 0 :=
    ((((hasDerivAt_id' _).fun_neg.exp.sub_const 1).const_mul lam).fun_add (((hasDerivAt_id' _).exp.sub_const 1).div_const lam)).fun_add ((hasDerivAt_id' _).const_mul (lam - 1 / lam))
  rw [hder.deriv]
  norm_num

/-- The scaled field energy density S and the scaled carrier free energy density carr add up to y times the derivative of S with respect to y. -/
theorem field_energy_add_carrier_free_energy_eq_mul_deriv (y lam S carr : ℝ) (hlam : 0 < lam)
    (eS : S = lam * (exp (-y) - 1) + (exp y - 1) / lam + (lam - 1 / lam) * y)
    (ecarr : carr = (y * exp y - exp y + 1) / lam + lam * ((-y) * exp (-y) - exp (-y) + 1)) :
    S + carr = y * deriv (fun y ↦ lam * (exp (-y) - 1) + (exp y - 1) / lam + (lam - 1 / lam) * y) y := by
  subst ecarr eS
  have hder : HasDerivAt (fun y ↦ lam * (exp (-y) - 1) + (exp y - 1) / lam + (lam - 1 / lam) * y) _ y :=
    ((((hasDerivAt_id' _).fun_neg.exp.sub_const 1).const_mul lam).fun_add (((hasDerivAt_id' _).exp.sub_const 1).div_const lam)).fun_add ((hasDerivAt_id' _).const_mul (lam - 1 / lam))
  rw [hder.deriv]
  ring

end FreeEnergyAndBandBendingIn
